import Mathlib

/-!
# Zero-field splitting of a ³Σ⁻ state by spin–orbit coupling to ¹Σ⁺: two identities

Two electrons occupy one pair of π orbitals outside frozen closed shells, with fixed nuclei and no external field. Electron repulsion and one-electron spin–orbit coupling are treated within the configuration π²; spin–spin interaction is omitted. In the theorems, d > 0 is the energy of ¹Σ⁺ above ³Σ⁻ without spin–orbit coupling, and x > 0 is the spin–orbit matrix element between their Ω = 0 components (Ω is the total angular momentum projection on the molecular axis). With the unperturbed triplet at zero, these components mix to give levels at d/2 ± W, where W = √(d²/4 + x²). The Ω = ±1 components stay at zero, so the zero-field splitting is δ = W − d/2. The singlet weight is the fraction of ¹Σ⁺ in the lower Ω = 0 level. For strong coupling, the expansion of W begins x + d²/(8x).
-/

open Real

namespace ZeroFieldSplittingOfAState

/-- For positive x and d, with 2δ + d nonzero, the two expressions for the singlet weight of the lowest level are equal: ½[1 − d/(2W)] = δ/(2δ + d). -/
theorem singlet_weight_expressions_agree (x d : ℝ) (hx : 0 < x) (hd : 0 < d) (hne : 2 * (√(d ^ 2 / 4 + x ^ 2) - d / 2) + d ≠ 0) :
    (1 - d / (2 * √(d ^ 2 / 4 + x ^ 2))) / 2 = (√(d ^ 2 / 4 + x ^ 2) - d / 2) / (2 * (√(d ^ 2 / 4 + x ^ 2) - d / 2) + d) := by
  field_simp
  ring

/-- For positive x and d, the square of the strong-coupling estimate x + d²/(8x) of W exceeds W² = d²/4 + x² by exactly d⁴/(64x²). -/
theorem strong_coupling_estimate_sq_excess (x d : ℝ) (hx : 0 < x) (hd : 0 < d) :
    (x + d ^ 2 / (8 * x)) ^ 2 - (d ^ 2 / 4 + x ^ 2) = d ^ 4 / (64 * x ^ 2) := by
  field_simp
  ring

end ZeroFieldSplittingOfAState
